import Mathlib

/-!
# Spin-helix wavevector and spin-flip energies in a quantum well with equal Rashba and Dresselhaus coupling

Electrons of band mass ms move in one parabolic band of a [001] quantum well. The Rashba and Dresselhaus couplings are linear in momentum and have the same constant a > 0; hb is ħ. An in-plane magnetic field and an exchange field, both along the conserved spin axis [1−10], give a spin splitting Ds > 0. Let k be the component of the electron wavevector along [110]. Without the Coulomb interaction, the spin-up and spin-down bands are

ε↑,↓(k) = hb²k²/(2·ms) ± 2·a·k ∓ Ds/2,

plus a transverse kinetic energy that cancels in the differences considered here. A flip from up to down with wavevector transfer q along [110] costs

ε↓(k + q) − ε↑(k) = hb²((k + q)² − k²)/(2·ms) − 2·a·(2k + q) + Ds.

Qs = 4·ms·a/hb² is the spin-helix wavevector, the separation of the two band minima along [110].
-/

open Real

namespace SpinHelixWavevectorAndSpinFlip

/-- The spin-orbit energy shift per electron, hb²Qs²/(8·ms), equals 2·ms·a²/hb². -/
theorem spin_orbit_energy_shift (a hb ms Qs : ℝ) (ha : 0 < a) (hhb : 0 < hb) (hms : 0 < ms)
    (eQs : Qs = 4 * ms * a / hb ^ 2) :
    hb ^ 2 * Qs ^ 2 / (8 * ms) = 2 * ms * a ^ 2 / hb ^ 2 := by
  subst eQs
  field_simp
  ring

/-- The kinetic energy hb²Qs²/(2·ms) at the helix wavevector equals 2·a·Qs. -/
theorem kinetic_energy_at_helix_wavevector (a hb ms Qs : ℝ) (ha : 0 < a) (hhb : 0 < hb) (hms : 0 < ms)
    (eQs : Qs = 4 * ms * a / hb ^ 2) :
    hb ^ 2 * Qs ^ 2 / (2 * ms) = 2 * a * Qs := by
  subst eQs
  field_simp
  ring

/-- For a noninteracting electron, a flip from up to down at fixed wavevector costs Ds − 4·a·k. -/
theorem spin_flip_energy_at_zero_transfer (a hb ms Ds k : ℝ) (ha : 0 < a) (hhb : 0 < hb) (hms : 0 < ms) (hDs : 0 < Ds) :
    hb ^ 2 * ((k + 0) ^ 2 - k ^ 2) / (2 * ms) - 2 * a * (2 * k + 0) + Ds = Ds - 4 * a * k := by
  ring

/-- For a noninteracting electron, a flip from up to down with wavevector transfer Qs along [110] costs exactly the spin splitting Ds, for every k. -/
theorem spin_flip_energy_at_helix_wavevector_eq_splitting (a hb ms Ds k Qs : ℝ) (ha : 0 < a) (hhb : 0 < hb) (hms : 0 < ms) (hDs : 0 < Ds)
    (eQs : Qs = 4 * ms * a / hb ^ 2) :
    hb ^ 2 * ((k + Qs) ^ 2 - k ^ 2) / (2 * ms) - 2 * a * (2 * k + Qs) + Ds = Ds := by
  subst eQs
  field_simp
  ring

end SpinHelixWavevectorAndSpinFlip
